import Mathlib

/-!
# Absorbed energy at the bottom of a thin EUV resist film

Extreme-ultraviolet light travels straight down through a resist film of thickness D, with no reflection at the lower boundary. The energy per area entering the top surface is f, and z is the depth below that surface. The Napierian absorption coefficient q describes the absorption that drives the resist chemistry. A second absorber, where present, has the Napierian coefficient g, and the energy it takes up does not drive the chemistry. Both coefficients are the same at every depth and do not change during exposure. Energy is counted at the depth where the photon is absorbed. When q is varied, f, D and g stay fixed.
-/

open Real

namespace AbsorbedEnergyAtTheBottomOf

/-- Without the second absorber, the energy per area reaching depth z is f·exp(−q·z). Its derivative with respect to z is −q times this energy per area. -/
theorem deriv_fluence_wrt_depth (z q f : ℝ) (hz : 0 < z) (hq : 0 < q) (hf : 0 < f) :
    deriv (fun z ↦ f * exp ((-q) * z)) z = (-q) * f * exp ((-q) * z) := by
  have hder : HasDerivAt (fun z ↦ f * exp ((-q) * z)) _ z :=
    ((hasDerivAt_id' _).const_mul (-q)).exp.const_mul f
  rw [hder.deriv]
  ring

/-- Without the second absorber, the absorbed energy per volume at the film bottom is q·f·exp(−q·D). Its derivative with respect to q is f·(1 − q·D)·exp(−q·D). -/
theorem deriv_bottom_energy_density_wrt_absorption_coeff (q D f : ℝ) (hq : 0 < q) (hD : 0 < D) (hf : 0 < f) :
    deriv (fun q ↦ q * f * exp ((-q) * D)) q = f * (1 - q * D) * exp ((-q) * D) := by
  have hder : HasDerivAt (fun q ↦ q * f * exp ((-q) * D)) _ q :=
    ((hasDerivAt_id' _).mul_const f).fun_mul ((hasDerivAt_id' _).fun_neg.mul_const D).exp
  rw [hder.deriv]
  ring

/-- With the second absorber, the energy per volume that drives the chemistry at the film bottom is q·f·exp(−(q + g)·D). Its derivative with respect to q is f·(1 − q·D)·exp(−(q + g)·D). -/
theorem deriv_useful_bottom_energy_density_with_second_absorber (q D f g : ℝ) (hq : 0 < q) (hD : 0 < D) (hf : 0 < f) (hg : 0 < g) :
    deriv (fun q ↦ q * f * exp ((-(q + g)) * D)) q = f * (1 - q * D) * exp ((-(q + g)) * D) := by
  have hder : HasDerivAt (fun q ↦ q * f * exp ((-(q + g)) * D)) _ q :=
    ((hasDerivAt_id' _).mul_const f).fun_mul (((hasDerivAt_id' _).add_const g).fun_neg.mul_const D).exp
  rw [hder.deriv]
  ring

end AbsorbedEnergyAtTheBottomOf
